import Mathlib

/-!
# Ion energy loss by grazing wall collisions: unequal deflections and angular response of the cubic law

An ion crosses a field-free cylindrical hole in a plane containing the axis, reflecting specularly at the wall. Its angle to the axis, in radians, is x (also written th), so each bounce turns it by 2x. The turn is shared among nn elastic, nonrelativistic collisions with free wall atoms at rest. Here m is the ratio of ion mass to wall-atom mass, and a is the hole's depth divided by its diameter. The following small-angle results are assumed. A deflection θ lowers the logarithm of the energy by m·θ², and the mean bounce count is a·x. Equal deflections give the loss exponent X = 4·m·a·x³/nn and the retained energy fraction exp(−X), a geometric mean over uniformly distributed entry points. For a bounce with three possibly unequal deflections, these are y, z and 2x−y−z.
-/

open Real

namespace IonEnergyLossByGrazingWall

/-- For three deflections that add up to the turn 2x, the sum of their squares equals the equal-sharing value 4x²/3 plus the sum of their squared deviations from the equal share 2x/3. -/
theorem three_deflections_sum_sq_eq_equal_share_value_add_sq_deviations (x y z : ℝ) (hx : 0 < x) (hy : 0 < y) (hz : 0 < z) :
    y ^ 2 + z ^ 2 + (2 * x - y - z) ^ 2 = 4 * x ^ 2 / 3 + (y - 2 * x / 3) ^ 2 + (z - 2 * x / 3) ^ 2 + (2 * x - y - z - 2 * x / 3) ^ 2 := by
  ring

/-- When the turn 2x is shared in the ratio 1 : 2 : 3, the sum of the squared deflections is 7/6 times the value 4x²/3 for three equal deflections. -/
theorem one_two_three_sharing_sum_sq_ratio_eq_seven_sixths (x : ℝ) (hx : 0 < x) :
    ((x / 3) ^ 2 + (2 * x / 3) ^ 2 + x ^ 2) / (4 * x ^ 2 / 3) = 7 / 6 := by
  field_simp
  ring

/-- The angle x times the derivative with respect to x of the logarithm of the loss exponent 4·m·a·x³/nn equals 3, at fixed mass ratio, aspect ratio and number of collisions per bounce. -/
theorem loss_exponent_log_sensitivity_to_angle_eq_three (m a nn x : ℝ) (hm : 0 < m) (ha : 0 < a) (hnn : 0 < nn) (hx : 0 < x) :
    x * deriv (fun x ↦ log (4 * m * a * x ^ 3 / nn)) x = 3 := by
  have hder : HasDerivAt (fun x ↦ log (4 * m * a * x ^ 3 / nn)) _ x :=
    ((((hasDerivAt_id' _).fun_pow 3).const_mul (4 * m * a)).div_const nn).log (by positivity)
  rw [hder.deriv]
  field_simp
  ring

/-- With the loss exponent X = 4·m·a·th³/nn, the derivative of the retained energy fraction exp(−X) with respect to the angle th is −3·(4·m·a·th²/nn)·exp(−X), that is, −(3X/th)·exp(−X). -/
theorem retained_fraction_deriv_wrt_angle (m a nn th : ℝ) (hm : 0 < m) (ha : 0 < a) (hnn : 0 < nn) (hth : 0 < th) :
    deriv (fun th ↦ exp ((-4) * m * a * th ^ 3 / nn)) th = (-3) * (4 * m * a * th ^ 2 / nn) * exp ((-4) * m * a * th ^ 3 / nn) := by
  have hder : HasDerivAt (fun th ↦ exp ((-4) * m * a * th ^ 3 / nn)) _ th :=
    ((((hasDerivAt_id' _).fun_pow 3).const_mul ((-4) * m * a)).div_const nn).exp
  rw [hder.deriv]
  ring

end IonEnergyLossByGrazingWall
